import Mathlib

/-!
# Activation volumes of outer-sphere electron transfer

Spherical reactants exchange an electron in a dielectric continuum under pressure. Their radii are pressure-independent, the centre distance σ scales as ρ^(−1/3) with density ρ, and Lorentz–Lorenz holds with constant polarizability. eo and es are the optical and static relative permittivities, s = (∂ln es/∂ln ρ)_T, t = r/σ with r the harmonic mean radius, gam = 1/eo − 1/es. With compressibility β, the solvent activation volume is −N_A e²β·BB/(16πε₀r); aO and AA are −1/β times the pressure derivatives of 1/eo and gam. Binf is BB's limit for large es, CC the coefficient of −1/es in BB.

For a cross reaction without work terms, g1 and g2 are the self-exchange barriers and g0 the reaction free energy at reference pressure (p = 0); v1, v2 and v0 are their constant pressure derivatives, all six positive. yy is g0 divided by the reorganization energy 2(g1 + g2).
-/

open Real

namespace ActivationVolumesOfOuterSphereElectron

/-- The dimensionless volume factor BB equals Binf minus CC divided by the static permittivity. -/
theorem volume_factor_in_inverse_static_permittivity (s eo es t aO AA gam BB Binf CC : ℝ) (hs : 0 < s) (heo : 0 < eo) (hes : 0 < es)
    (ht : 0 < t) (eaO : aO = (eo - 1) * (eo + 2) / (3 * eo ^ 2)) (eAA : AA = aO - s / es)
    (egam : gam = 1 / eo - 1 / es) (eBB : BB = (1 - t) * AA + t * gam / 3)
    (eBinf : Binf = (1 - t) * aO + t / (3 * eo)) (eCC : CC = (1 - t) * s + t / 3) :
    BB = Binf - CC / es := by
  subst eCC eBinf eBB egam eAA eaO
  ring

/-- When the static permittivity equals the optical one, the volume factor is (1 − t)(aO − s/eo). -/
theorem volume_factor_at_equal_permittivities (s eo t aO : ℝ) (hs : 0 < s) (heo : 0 < eo) (ht : 0 < t)
    (eaO : aO = (eo - 1) * (eo + 2) / (3 * eo ^ 2)) :
    (1 - t) * ((eo - 1) * (eo + 2) / (3 * eo ^ 2) - s / eo) + t * (1 / eo - 1 / eo) / 3 = (1 - t) * (aO - s / eo) := by
  subst eaO
  ring

/-- The derivative of the volume factor with respect to the static permittivity, taken where it equals the optical permittivity, is CC/eo². -/
theorem volume_factor_slope_at_equal_permittivities (s eo t CC : ℝ) (hs : 0 < s) (heo : 0 < eo) (ht : 0 < t) (eCC : CC = (1 - t) * s + t / 3) :
    deriv (fun es ↦ (1 - t) * ((eo - 1) * (eo + 2) / (3 * eo ^ 2) - s / es) + t * (1 / eo - 1 / es) / 3) eo = CC / eo ^ 2 := by
  subst eCC
  have hder : HasDerivAt (fun es ↦ (1 - t) * ((eo - 1) * (eo + 2) / (3 * eo ^ 2) - s / es) + t * (1 / eo - 1 / es) / 3) _ eo :=
    ((((hasDerivAt_const _ s).fun_div (hasDerivAt_id' _) (by positivity)).const_sub ((eo - 1) * (eo + 2) / (3 * eo ^ 2))).const_mul (1 - t)).fun_add (((((hasDerivAt_const _ 1).fun_div (hasDerivAt_id' _) (by positivity)).const_sub (1 / eo)).const_mul t).div_const 3)
  rw [hder.deriv]
  ring

/-- For t ≠ 1, the volume factor is (1 − t)/es times the difference between (es·Binf − t/3)/(1 − t) and the density exponent s of the static permittivity. -/
theorem volume_factor_linear_in_density_exponent (s eo es t aO AA gam BB Binf : ℝ) (hs : 0 < s) (heo : 0 < eo) (hes : 0 < es) (ht : 0 < t)
    (hne : 1 - t ≠ 0) (eaO : aO = (eo - 1) * (eo + 2) / (3 * eo ^ 2))
    (eAA : AA = aO - s / es) (egam : gam = 1 / eo - 1 / es)
    (eBB : BB = (1 - t) * AA + t * gam / 3) (eBinf : Binf = (1 - t) * aO + t / (3 * eo)) :
    BB = (1 - t) / es * ((es * Binf - t / 3) / (1 - t) - s) := by
  subst eBinf eBB egam eAA eaO
  field_simp
  ring

/-- Binf is a quadratic polynomial in 1/eo: one third of (1 − t) + 1/eo − 2(1 − t)/eo². -/
theorem limiting_volume_factor_in_inverse_optical_permittivity (eo t aO Binf : ℝ) (heo : 0 < eo) (ht : 0 < t)
    (eaO : aO = (eo - 1) * (eo + 2) / (3 * eo ^ 2))
    (eBinf : Binf = (1 - t) * aO + t / (3 * eo)) :
    Binf = (1 - t + 1 / eo - 2 * (1 - t) / eo ^ 2) / 3 := by
  subst eBinf eaO
  field_simp
  ring

/-- At an optical permittivity of 1, the expression for Binf reduces to t/3. -/
theorem limiting_volume_factor_at_unit_optical_permittivity (t : ℝ) (ht : 0 < t) :
    (1 - t) * ((1 - 1) * (1 + 2) / (3 * 1 ^ 2)) + t / (3 * 1) = t / 3 := by
  ring

/-- The pressure derivative of the Marcus barrier of the cross reaction at p = 0 is (1 − yy²)/2 times the sum of the self-exchange activation volumes, plus (1 + yy)/2 times the reaction volume. -/
theorem cross_reaction_activation_volume (g1 g2 v1 v2 g0 v0 yy : ℝ) (hg1 : 0 < g1) (hg2 : 0 < g2) (hv1 : 0 < v1) (hv2 : 0 < v2)
    (hg0 : 0 < g0) (hv0 : 0 < v0) (hne : 2 * (g1 + v1 * 0 + g2 + v2 * 0) ≠ 0)
    (eyy : yy = g0 / (2 * (g1 + g2))) :
    deriv (fun p ↦ 2 * (g1 + v1 * p + g2 + v2 * p) / 4 * (1 + (g0 + v0 * p) / (2 * (g1 + v1 * p + g2 + v2 * p))) ^ 2) 0 = (1 - yy ^ 2) / 2 * (v1 + v2) + (1 + yy) / 2 * v0 := by
  subst eyy
  have hder : HasDerivAt (fun p ↦ 2 * (g1 + v1 * p + g2 + v2 * p) / 4 * (1 + (g0 + v0 * p) / (2 * (g1 + v1 * p + g2 + v2 * p))) ^ 2) _ 0 :=
    (((((((hasDerivAt_id' _).const_mul v1).const_add g1).add_const g2).fun_add ((hasDerivAt_id' _).const_mul v2)).const_mul 2).div_const 4).fun_mul ((((((hasDerivAt_id' _).const_mul v0).const_add g0).fun_div ((((((hasDerivAt_id' _).const_mul v1).const_add g1).add_const g2).fun_add ((hasDerivAt_id' _).const_mul v2)).const_mul 2) (by positivity)).const_add 1).fun_pow 2)
  rw [hder.deriv]
  grind

/-- At p = 0 the Marcus barrier of the cross reaction is half the sum of the two self-exchange barriers and the reaction free energy, plus a quarter of the reorganization energy times yy². -/
theorem cross_reaction_barrier_as_additive_part_plus_quadratic_term (g1 g2 v1 v2 g0 v0 yy : ℝ) (hg1 : 0 < g1) (hg2 : 0 < g2) (hv1 : 0 < v1) (hv2 : 0 < v2)
    (hg0 : 0 < g0) (hv0 : 0 < v0) (hne : 2 * (g1 + v1 * 0 + g2 + v2 * 0) ≠ 0)
    (eyy : yy = g0 / (2 * (g1 + g2))) :
    2 * (g1 + v1 * 0 + g2 + v2 * 0) / 4 * (1 + (g0 + v0 * 0) / (2 * (g1 + v1 * 0 + g2 + v2 * 0))) ^ 2 = (g1 + g2 + g0) / 2 + 2 * (g1 + g2) * yy ^ 2 / 4 := by
  subst eyy
  field_simp
  ring

end ActivationVolumesOfOuterSphereElectron
